import Mathlib

/-!
# Drift-diffusion currents and an identity for the Gummel iteration

In a one-dimensional semiconductor with Boltzmann statistics, the electron and hole densities, in units of the intrinsic density, are n = exp(ψ − φₙ) and p = exp(φₚ − ψ). The electrostatic potential ψ and quasi-Fermi potentials φₙ, φₚ are in units of the thermal voltage. With the Einstein relation, the currents are proportional to n′ − nψ′ and −(p′ + pψ′), primes denoting d/dx. The first two theorems use the example profiles ψ = sin x and φₙ = φₚ = x³, with x a dimensionless position.

The Gummel iteration alternates between the continuity equations and Poisson's equation. Assume constant diffusivities, no recombination, ohmic contacts at 0 and L, and a bias of v thermal voltages. Then φₙ = −ln(1 − as), where a = 1 − b², b = exp(−v/2), and s is the integral of exp(−ψ) from 0 to x divided by that from 0 to L.
-/

open Real

namespace DriftDiffusionCurrentsAndAnIdentity

/-- For the profiles ψ = sin x and φₙ = x³, the electron density n = exp(sin x − x³) satisfies n′ − nψ′ = −nφₙ′ at every x > 0. -/
theorem electron_drift_diffusion_eq_quasi_fermi_form_for_example_profiles (x : ℝ) (hx : 0 < x) :
    deriv (fun x ↦ exp (sin x - x ^ 3)) x - exp (sin x - x ^ 3) * cos x = (-exp (sin x - x ^ 3)) * 3 * x ^ 2 := by
  have hder : HasDerivAt (fun x ↦ exp (sin x - x ^ 3)) _ x :=
    ((hasDerivAt_id' _).sin.fun_sub ((hasDerivAt_id' _).fun_pow 3)).exp
  rw [hder.deriv]
  ring

/-- For the profiles ψ = sin x and φₚ = x³, the hole density p = exp(x³ − sin x) satisfies p′ + pψ′ = pφₚ′ at every x > 0. -/
theorem hole_drift_diffusion_eq_quasi_fermi_form_for_example_profiles (x : ℝ) (hx : 0 < x) :
    deriv (fun x ↦ exp (x ^ 3 - sin x)) x + exp (x ^ 3 - sin x) * cos x = exp (x ^ 3 - sin x) * 3 * x ^ 2 := by
  have hder : HasDerivAt (fun x ↦ exp (x ^ 3 - sin x)) _ x :=
    (((hasDerivAt_id' _).fun_pow 3).fun_sub (hasDerivAt_id' _).sin).exp
  rw [hder.deriv]
  ring

/-- For positive s and b, and with a = 1 − b², the argument 1 − as of the logarithm in the electron quasi-Fermi potential, minus (1 + b)²s(1 − s), equals the square (1 − (1 + b)s)². -/
theorem quasi_fermi_log_argument_sub_quadratic_eq_square (s b : ℝ) (hs : 0 < s) (hb : 0 < b) :
    1 - (1 - b ^ 2) * s - (1 + b) ^ 2 * s * (1 - s) = (1 - (1 + b) * s) ^ 2 := by
  ring

end DriftDiffusionCurrentsAndAnIdentity
